import Mathlib

/-!
# Velocity autocorrelation of a sphere in a viscous fluid: spectral denominator and heavy-sphere correction

A rigid no-slip sphere of radius a moves in an unbounded incompressible fluid (viscosity η, kinematic viscosity ν) in classical equilibrium at temperature T. Stokes–Boussinesq friction and the fluctuation–dissipation theorem give the Laplace transform of its velocity autocorrelation C(t) as Ĉ(s)/D₀ = 1/(1 + √z + μz), with z = sτ_f. Here ζ = 6πηa, D₀ = k_BT/ζ, τ_f = a²/ν and τ_p = M/ζ, where M is the sphere's mass plus half the displaced fluid mass. The inertia parameter μ = τ_p/τ_f is muv.

Inversion writes C(t) as an integral of exp(−xt/τ_f) over x > 0, with weight proportional to √x/((1 − μx)² + x). The variable xv is x, a decay rate in units of 1/τ_f. With pv = sτ_p and rv = 1/√μ (small for heavy spheres), Ĉ/D₀ reads 1/(1 + pv + rv·√pv).
-/

open Real

namespace VelocityAutocorrelationOfASphereIn

/-- For x > 0 and μ > 0, the denominator (1 − μx)² + x of the weight of decay rates equals 1 − (2μ − 1)x + μ²x². -/
theorem spectral_denominator_expanded (xv muv : ℝ) (hxv : 0 < xv) (hmuv : 0 < muv) :
    (1 - muv * xv) ^ 2 + xv = 1 + (2 * muv - 1) * (-xv) + muv ^ 2 * xv ^ 2 := by
  ring

/-- For μ > 0, the denominator (1 − μx)² + x takes the value (4μ − 1)/(4μ²) at x = (2μ − 1)/(2μ²). -/
theorem spectral_denominator_value_at_vertex (muv : ℝ) (hmuv : 0 < muv) :
    (1 - muv * ((2 * muv - 1) / (2 * muv ^ 2))) ^ 2 + (2 * muv - 1) / (2 * muv ^ 2) = (4 * muv - 1) / (4 * muv ^ 2) := by
  field_simp
  ring

/-- At fixed real p = sτ_p > 0, the derivative of the normalised transform 1/(1 + p + r√p) with respect to r = 1/√μ, taken at the heavy-sphere limit r = 0, is −√p/(1 + p)². -/
theorem heavy_sphere_transform_first_order_coefficient (pv : ℝ) (hpv : 0 < pv) (hne : 1 + pv + 0 * √pv ≠ 0) :
    deriv (fun rv ↦ 1 / (1 + pv + rv * √pv)) 0 = (-√pv) / (1 + pv) ^ 2 := by
  have hder : HasDerivAt (fun rv ↦ 1 / (1 + pv + rv * √pv)) _ 0 :=
    (hasDerivAt_const _ 1).fun_div (((hasDerivAt_id' _).mul_const (√pv)).const_add (1 + pv)) (by positivity)
  rw [hder.deriv]
  ring

end VelocityAutocorrelationOfASphereIn
